import Mathlib

/-!
# Bridged crack between two bent silicon beams: the traction profile at the tip and its change with crack extension

Two epoxy-bonded silicon arms, each of bending stiffness D per unit width, are opened by opposite moments and treated as Euler–Bernoulli beams clamped at the crack tip. The tip toughness is Γ₀. Behind the tip, ligaments exert the traction s = s₀(1 − δ/δc) at opening δ ≤ δc.

In units of ℓ = (Dδc/(2s₀))^(1/4), x is the distance behind the tip and y the crack extension from the notch root. Further, aa = √(Γ₀/Γb), with Γb = s₀δc/2.

The profile u = s/s₀ obeys u'''' = u in x, with u(0) = 1, u'(0) = 0, u''(0) = −aa, u'''(y) = 0. The theorems take its solution as given:

u(x) = f₀(x) − aa·f₂(x) + [(aa·f₃(y) − f₁(y))/f₀(y)]·f₃(x),

where f₀, f₂ = (cosh ± cos)/2 and f₁, f₃ = (sinh ± sin)/2. The symbol f3 is f₃(x), and ue is u(y), the notch-root value.
-/

open Real

namespace BridgedCrackBetweenTwoBentSilicon

/-- At the crack tip, x = 0, the profile satisfies the boundary condition u = 1, which corresponds to zero opening and the traction s₀. -/
theorem traction_profile_eq_one_at_tip (y aa : ℝ) (hy : 0 < y) (haa : 0 < aa) (hne : (cosh y + cos y) / 2 ≠ 0) :
    (cosh 0 + cos 0) / 2 - aa * ((cosh 0 - cos 0) / 2) + (aa * ((sinh y - sin y) / 2) - (sinh y + sin y) / 2) / ((cosh y + cos y) / 2) * ((sinh 0 - sin 0) / 2) = 1 := by
  norm_num

/-- At a fixed distance x behind the tip, the derivative of the profile u with respect to the crack extension y is −ue·f₃(x)/f₀(y), where ue is the value of u at the notch root. -/
theorem deriv_traction_profile_wrt_crack_extension (x y aa f3 ue : ℝ) (hx : 0 < x) (hy : 0 < y) (haa : 0 < aa)
    (hne : (cosh y + cos y) / 2 ≠ 0) (ef3 : f3 = (sinh x - sin x) / 2)
    (eue : ue = (cosh y + cos y) / 2 - aa * ((cosh y - cos y) / 2) + (aa * ((sinh y - sin y) / 2) - (sinh y + sin y) / 2) / ((cosh y + cos y) / 2) * ((sinh y - sin y) / 2)) :
    deriv (fun y ↦ (cosh x + cos x) / 2 - aa * ((cosh x - cos x) / 2) + (aa * ((sinh y - sin y) / 2) - (sinh y + sin y) / 2) / ((cosh y + cos y) / 2) * ((sinh x - sin x) / 2)) y = (-ue) * f3 / ((cosh y + cos y) / 2) := by
  subst eue ef3
  have hder : HasDerivAt (fun y ↦ (cosh x + cos x) / 2 - aa * ((cosh x - cos x) / 2) + (aa * ((sinh y - sin y) / 2) - (sinh y + sin y) / 2) / ((cosh y + cos y) / 2) * ((sinh x - sin x) / 2)) _ y :=
    (((((((hasDerivAt_id' _).sinh.fun_sub (hasDerivAt_id' _).sin).div_const 2).const_mul aa).fun_sub (((hasDerivAt_id' _).sinh.fun_add (hasDerivAt_id' _).sin).div_const 2)).fun_div (((hasDerivAt_id' _).cosh.fun_add (hasDerivAt_id' _).cos).div_const 2) hne).mul_const ((sinh x - sin x) / 2)).const_add ((cosh x + cos x) / 2 - aa * ((cosh x - cos x) / 2))
  rw [hder.deriv]
  grind

end BridgedCrackBetweenTwoBentSilicon
